import Mathlib

/-!
# Self-discharge of a double-layer capacitor through a short and a Tafel leak

A double-layer capacitor at open circuit loses its charge through internal leaks. Its two identical electrodes each have the constant capacitance 2·Cc, so the cell has the capacitance Cc. Ohmic drops in electrodes and electrolyte are neglected. A short carries the current ish between the electrodes, and a reaction current i1 flows at each electrode; both count positive when they discharge the cell. V0 is the cell voltage at time zero. For a short of constant resistance Rs acting alone, V1 is the cell voltage at time t.

A Tafel leak has a current proportional to exp(v/b), where v is the cell voltage and b the voltage change that changes this current by a factor e. Alone, it gives the voltage V0 − b·ln(1 + y), where y is the time divided by a constant t₀. With an ohmic short alongside, the ratio of short current to Tafel current is proportional to v·exp((V0 − v)/b).
-/

open Real

namespace SelfDischargeOfADoubleLayer

/-- With equal reaction currents at both electrodes, the rate of change of the positive electrode's potential minus that of the negative electrode's is −(ish + i1)/Cc. -/
theorem cell_voltage_rate_from_electrode_rates (Cc i1 ish : ℝ) (hCc : 0 < Cc) (hi1 : 0 < i1) (hish : 0 < ish) :
    (-(ish + i1)) / (2 * Cc) - (ish + i1) / (2 * Cc) = (-(ish + i1)) / Cc := by
  ring

/-- The voltage V0·exp(−t/(Rs·Cc)) satisfies the discharge equation of an ohmic short: the cell capacitance times the time derivative of the voltage equals −V1/Rs. -/
theorem exponential_decay_satisfies_ohmic_leak_equation (t V0 Cc Rs V1 : ℝ) (ht : 0 < t) (hV0 : 0 < V0) (hCc : 0 < Cc) (hRs : 0 < Rs)
    (eV1 : V1 = V0 * exp ((-t) / (Rs * Cc))) :
    Cc * deriv (fun t ↦ V0 * exp ((-t) / (Rs * Cc))) t = (-V1) / Rs := by
  subst eV1
  have hder : HasDerivAt (fun t ↦ V0 * exp ((-t) / (Rs * Cc))) _ t :=
    ((hasDerivAt_id' _).fun_neg.div_const (Rs * Cc)).exp.const_mul V0
  rw [hder.deriv]
  field_simp

/-- For the scaled time y of a Tafel discharge, the function (1 + y)·ln(1 + y)/y has the derivative (y − ln(1 + y))/y² with respect to y. -/
theorem deriv_tafel_drop_comparison_function (y : ℝ) (hy : 0 < y) :
    deriv (fun y ↦ (1 + y) * log (1 + y) / y) y = (y - log (1 + y)) / y ^ 2 := by
  have hder : HasDerivAt (fun y ↦ (1 + y) * log (1 + y) / y) _ y :=
    (((hasDerivAt_id' _).const_add 1).fun_mul (((hasDerivAt_id' _).const_add 1).log (by positivity))).fun_div (hasDerivAt_id' _) (by positivity)
  rw [hder.deriv]
  field_simp
  ring

/-- The logarithm of v·exp((V0 − v)/b), to which the ratio of short current to Tafel current is proportional, has the derivative 1/v − 1/b with respect to the cell voltage v. -/
theorem log_deriv_short_to_tafel_current_ratio (v V0 b : ℝ) (hv : 0 < v) (hV0 : 0 < V0) (hb : 0 < b) :
    deriv (fun v ↦ log (v * exp ((V0 - v) / b))) v = 1 / v - 1 / b := by
  have hder : HasDerivAt (fun v ↦ log (v * exp ((V0 - v) / b))) _ v :=
    ((hasDerivAt_id' _).fun_mul (((hasDerivAt_id' _).const_sub V0).div_const b).exp).log (by positivity)
  rw [hder.deriv]
  field_simp
  ring

end SelfDischargeOfADoubleLayer
